import Mathlib

/-!
# Optimum plasma time for a nitride film etched during growth

A gallium nitride film grows in cycles. In each plasma step, adsorbed gallium precursor is converted to nitride while ions etch the film at a constant rate. Each unconverted site has the same constant chance per unit time, 1/k, of being converted. Nitride is always available to etch, and ions remove no unconverted precursor. After plasma time t, the net thickness change per cycle is p·(1 − exp(−t/k)) − v·t.

Here p is the thickness added by full conversion, the same in every cycle, k the conversion time constant, and v the etch rate as thickness per time. For v·k < p, net growth is greatest at the optimum time k·log(p/(v·k)), with log the natural logarithm, and equals p − v·k·(1 + log(p/(v·k))) there. The time y is the size of a timing error, early or late, at most the optimum time.
-/

open Real

namespace OptimumPlasmaTimeForANitride

/-- The growth per cycle lost by stopping the plasma a time y before the optimum, minus that lost by stopping y after it, equals 2·v·k·(sinh(y/k) − y/k). -/
theorem early_minus_late_stopping_loss (y k v : ℝ) (hy : 0 < y) (hk : 0 < k) (hv : 0 < v) :
    v * k * (exp (y / k) - 1 - y / k) - v * k * (exp ((-y) / k) - 1 + y / k) = 2 * v * k * (sinh (y / k) - y / k) := by
  simp only [Real.sinh_eq, Real.cosh_eq, Real.tanh_eq_sinh_div_cosh]
  field_simp
  ring

/-- The derivative of the optimum plasma time with respect to the conversion time constant k, at fixed p and v, is log(p/(v·k)) − 1. -/
theorem deriv_optimum_time_wrt_time_constant (k v p : ℝ) (hk : 0 < k) (hv : 0 < v) (hp : 0 < p) :
    deriv (fun k ↦ k * log (p / (v * k))) k = log (p / (v * k)) - 1 := by
  have hder : HasDerivAt (fun k ↦ k * log (p / (v * k))) _ k :=
    (hasDerivAt_id' _).fun_mul (((hasDerivAt_const _ p).fun_div ((hasDerivAt_id' _).const_mul v) (by positivity)).log (by positivity))
  rw [hder.deriv]
  field_simp
  ring

/-- The derivative of the greatest net growth per cycle with respect to the etch rate v, at fixed p and k, is minus the optimum plasma time. -/
theorem deriv_max_growth_wrt_etch_rate (k v p : ℝ) (hk : 0 < k) (hv : 0 < v) (hp : 0 < p) :
    deriv (fun v ↦ p - v * k * (1 + log (p / (v * k)))) v = (-k) * log (p / (v * k)) := by
  have hder : HasDerivAt (fun v ↦ p - v * k * (1 + log (p / (v * k)))) _ v :=
    (((hasDerivAt_id' _).mul_const k).fun_mul ((((hasDerivAt_const _ p).fun_div ((hasDerivAt_id' _).mul_const k) (by positivity)).log (by positivity)).const_add 1)).const_sub p
  rw [hder.deriv]
  field_simp
  ring

end OptimumPlasmaTimeForANitride
